import Mathlib

/-!
# Elastic pull-in versus peeling of resist lines under capillary load

Two resist lines of height Hs, width ws and aspect ratio a = Hs/ws enclose a liquid-filled space of width ss. They bend as slender elastic cantilevers on a rigid base, loaded only by Laplace pressure, with the meniscus at their tops. Ep = E/(1−ν²) is the plane-strain modulus, G = γ cos θ (surface tension γ, receding contact angle θ), and u = 2δ/ss is the fractional closure for inward top deflection δ. The meniscus supplies the pressure P_cap = 2G/(ss(1−u)); holding closure u requires P_el = Ep·ws³·ss·u/(3Hs⁴). A line peels when its largest tensile foot stress, 3Pa² under pressure P, reaches sa. The reduced width is x = ws/w*, with crossover width w* = 6Ep·G/sa². For ss = ws, pull-in limits the aspect ratio to A_el when x ≥ 1, and peeling limits it to A_ad when x ≤ 1.
-/

open Real

namespace ElasticPullInVersusPeelingOf

/-- The ratio P_cap/P_el equals Λ/(4u(1−u)), where Λ = 24G·Hs⁴/(Ep·ws³·ss²) is the dimensionless capillary load. -/
theorem capillary_to_elastic_pressure_ratio (Hs ws ss Ep G u : ℝ) (hHs : 0 < Hs) (hws : 0 < ws) (hss : 0 < ss) (hEp : 0 < Ep)
    (hG : 0 < G) (hu : 0 < u) (hne : ss * (1 - u) ≠ 0) (hne1 : 4 * u * (1 - u) ≠ 0) :
    2 * G / (ss * (1 - u)) / (Ep * ws ^ 3 * ss * u / (3 * Hs ^ 4)) = 24 * G * Hs ^ 4 / (Ep * ws ^ 3 * ss ^ 2) / (4 * u * (1 - u)) := by
  field_simp
  ring

/-- The derivative with respect to the closure u of ln u − ln(1/(1−u)), which is the u-dependent part of ln(P_el/P_cap), equals 1/u − 1/(1−u). -/
theorem deriv_log_elastic_to_capillary_pressure_ratio (u : ℝ) (hu : 0 < u) (hne : 1 - u ≠ 0) :
    deriv (fun u ↦ log u - log (1 / (1 - u))) u = 1 / u - 1 / (1 - u) := by
  have hder : HasDerivAt (fun u ↦ log u - log (1 / (1 - u))) _ u :=
    ((hasDerivAt_id' _).log (by positivity)).fun_sub (((hasDerivAt_const _ 1).fun_div ((hasDerivAt_id' _).const_sub 1) hne).log (by positivity))
  rw [hder.deriv]
  field_simp
  ring

/-- The closure u = x/(1+x) satisfies u/(1−u) = x, the condition for the equilibrium foot stress to reach sa. -/
theorem peeling_closure_satisfies_peeling_condition (x : ℝ) (hx : 0 < x) (hne : 1 - x / (1 + x) ≠ 0) :
    x / (1 + x) / (1 - x / (1 + x)) = x := by
  field_simp
  ring

/-- For equal lines and spaces, substituting ws = x·w* into the pull-in limit A_el⁴ = Ep·ws/(24G) gives (Ep/(2sa))²·x. -/
theorem pull_in_limit_fourth_power_in_reduced_width (Ep G sa x : ℝ) (hEp : 0 < Ep) (hG : 0 < G) (hsa : 0 < sa) (hx : 0 < x) :
    Ep * (6 * Ep * G * x / sa ^ 2) / (24 * G) = (Ep / (2 * sa)) ^ 2 * x := by
  field_simp
  ring

/-- For equal lines and spaces, substituting ws = x·w* into the peeling limit A_ad² = sa·ws/(6G(1+x)) gives (Ep/(2sa))·2x/(1+x). -/
theorem peeling_limit_squared_in_reduced_width (Ep G sa x : ℝ) (hEp : 0 < Ep) (hG : 0 < G) (hsa : 0 < sa) (hx : 0 < x) :
    sa * (6 * Ep * G * x / sa ^ 2) / (6 * G * (1 + x)) = Ep / (2 * sa) * 2 * x / (1 + x) := by
  field_simp

/-- The relative gap between the squared limits, 1 − A_ad²/A_el² = 1 − 2√x/(1+x), equals (1−√x)²/(1+x). -/
theorem relative_gap_between_squared_limits (x : ℝ) (hx : 0 < x) :
    1 - 2 * √x / (1 + x) = (1 - √x) ^ 2 / (1 + x) := by
  grind

/-- For equal lines and spaces and height a·ws, the foot stress 3·P_el·a² at closure u equals Ep·u/a². -/
theorem foot_stress_from_closure_and_aspect_ratio (ws Ep a u : ℝ) (hws : 0 < ws) (hEp : 0 < Ep) (ha : 0 < a) (hu : 0 < u) :
    3 * (Ep * ws ^ 4 * u / (3 * (a * ws) ^ 4)) * (a * ws / ws) ^ 2 = Ep * u / a ^ 2 := by
  field_simp

/-- For the peeling limit A_ad = √(sa·ws/(6G + ws·sa²/Ep)), the logarithmic derivative ∂ln A_ad/∂ln sa at fixed ws, Ep and G equals (1−x)/(2(1+x)), where x = ws·sa²/(6Ep·G). -/
theorem peeling_limit_exponent_in_adhesion_strength (ws Ep G sa : ℝ) (hws : 0 < ws) (hEp : 0 < Ep) (hG : 0 < G) (hsa : 0 < sa) :
    sa * deriv (fun sa ↦ log (sa * ws / (6 * G + ws * sa ^ 2 / Ep)) / 2) sa = (1 - ws * sa ^ 2 / (6 * Ep * G)) / (2 * (1 + ws * sa ^ 2 / (6 * Ep * G))) := by
  have hder : HasDerivAt (fun sa ↦ log (sa * ws / (6 * G + ws * sa ^ 2 / Ep)) / 2) _ sa :=
    ((((hasDerivAt_id' _).mul_const ws).fun_div (((((hasDerivAt_id' _).fun_pow 2).const_mul ws).div_const Ep).const_add (6 * G)) (by positivity)).log (by positivity)).div_const 2
  rw [hder.deriv]
  field_simp
  ring

/-- The logarithmic derivative of the peeling limit with respect to the plane-strain modulus, ∂ln A_ad/∂ln Ep at fixed ws, G and sa, equals x/(2(1+x)). -/
theorem peeling_limit_exponent_in_modulus (ws Ep G sa : ℝ) (hws : 0 < ws) (hEp : 0 < Ep) (hG : 0 < G) (hsa : 0 < sa) :
    Ep * deriv (fun Ep ↦ log (sa * ws / (6 * G + ws * sa ^ 2 / Ep)) / 2) Ep = ws * sa ^ 2 / (6 * Ep * G) / (2 * (1 + ws * sa ^ 2 / (6 * Ep * G))) := by
  have hder : HasDerivAt (fun Ep ↦ log (sa * ws / (6 * G + ws * sa ^ 2 / Ep)) / 2) _ Ep :=
    (((hasDerivAt_const _ (sa * ws)).fun_div (((hasDerivAt_const _ (ws * sa ^ 2)).fun_div (hasDerivAt_id' _) (by positivity)).const_add (6 * G)) (by positivity)).log (by positivity)).div_const 2
  rw [hder.deriv]
  field_simp
  ring

/-- The logarithmic derivative of the peeling limit with respect to G = γ cos θ, ∂ln A_ad/∂ln G at fixed ws, Ep and sa, equals −1/(2(1+x)). -/
theorem peeling_limit_exponent_in_wetting_tension (ws Ep G sa : ℝ) (hws : 0 < ws) (hEp : 0 < Ep) (hG : 0 < G) (hsa : 0 < sa) :
    G * deriv (fun G ↦ log (sa * ws / (6 * G + ws * sa ^ 2 / Ep)) / 2) G = (-1) / (2 * (1 + ws * sa ^ 2 / (6 * Ep * G))) := by
  have hder : HasDerivAt (fun G ↦ log (sa * ws / (6 * G + ws * sa ^ 2 / Ep)) / 2) _ G :=
    (((hasDerivAt_const _ (sa * ws)).fun_div (((hasDerivAt_id' _).const_mul 6).add_const (ws * sa ^ 2 / Ep)) (by positivity)).log (by positivity)).div_const 2
  rw [hder.deriv]
  field_simp
  ring

end ElasticPullInVersusPeelingOf
